import Mathlib

/-!
# Fragment energies after BF₂⁺ breakup before a decelerator

A BF₂⁺ ion of mass Mt and charge q (the elementary charge) is accelerated from rest through the extraction voltage A1. It then climbs a decelerating potential A1 − A2, so that, if intact, it reaches the wafer with energy q·A2. Some molecules break up in the field-free drift region before the decelerator. A fragment of mass mt and mass share mt/Mt keeps the molecule's velocity, so it starts with energy mt·q·A1/Mt. If it carries charge q, its energy balance at the wafer is mt·q·A1/Mt − q·(A1 − A2); a negative balance means it is turned back. Its intended energy is mt·q·A2/Mt, its share of an intact molecule's final energy. In the last theorem, mt is the boron mass and b the mass of one fluorine atom, so the molecule's mass is mt + 2·b. The electron mass is neglected, and all quantities named by these symbols are positive.
-/

open Real

namespace FragmentEnergiesAfterBfBreakupBefore

/-- The energy balance of a charged fragment minus its intended energy equals −(1 − mt/Mt)·q·(A1 − A2). -/
theorem charged_fragment_balance_minus_intended_energy (mt Mt q A1 A2 : ℝ) (hmt : 0 < mt) (hMt : 0 < Mt) (hq : 0 < q) (hA1 : 0 < A1)
    (hA2 : 0 < A2) :
    mt * q * A1 / Mt - q * (A1 - A2) - mt * q * A2 / Mt = (-(1 - mt / Mt)) * q * (A1 - A2) := by
  ring

/-- With the molecule's final energy q·A2 held fixed, the derivative of a charged fragment's energy balance with respect to the extraction voltage A1 is −(1 − mt/Mt)·q. -/
theorem deriv_charged_fragment_balance_wrt_extraction_voltage (mt Mt q A1 A2 : ℝ) (hmt : 0 < mt) (hMt : 0 < Mt) (hq : 0 < q) (hA1 : 0 < A1)
    (hA2 : 0 < A2) :
    deriv (fun A1 ↦ mt * q * A1 / Mt - q * (A1 - A2)) A1 = (-(1 - mt / Mt)) * q := by
  have hder : HasDerivAt (fun A1 ↦ mt * q * A1 / Mt - q * (A1 - A2)) _ A1 :=
    (((hasDerivAt_id' _).const_mul (mt * q)).div_const Mt).fun_sub (((hasDerivAt_id' _).sub_const A2).const_mul q)
  rw [hder.deriv]
  ring

/-- Let μ = mt/(mt + 2·b) be boron's mass share in BF₂⁺. With the fluorine mass b fixed, the derivative of μ with respect to the boron mass mt, divided by μ, equals (1 − μ)/mt. -/
theorem log_deriv_boron_mass_share_wrt_boron_mass (mt b : ℝ) (hmt : 0 < mt) (hb : 0 < b) :
    deriv (fun mt ↦ mt / (mt + 2 * b)) mt / (mt / (mt + 2 * b)) = (1 - mt / (mt + 2 * b)) / mt := by
  have hder : HasDerivAt (fun mt ↦ mt / (mt + 2 * b)) _ mt :=
    (hasDerivAt_id' _).fun_div ((hasDerivAt_id' _).add_const (2 * b)) (by positivity)
  rw [hder.deriv]
  field_simp

end FragmentEnergiesAfterBfBreakupBefore
